import Mathlib

/-!
# Contact resistance of a staggered transistor contact with a resistive electrode

In a staggered transistor contact of width W, an electrode overlaps a semiconductor from x = 0 (far end) to x = d (channel edge). Both are uniform ohmic sheets, with sheet resistances rm (electrode) and rs (semiconductor); St = rs + rm, Pr = rs·rm. Transfer between them is local and ohmic, with specific contact resistance rcs; lam = √(rcs/St) is the transfer length. No current enters the gate or crosses a terminating sheet's end. A current J per unit width enters the electrode at x = 0, unless stated otherwise, and leaves the semiconductor at x = d. The fractions of J in semiconductor and electrode are js and jm; vv is the intersheet voltage (electrode minus semiconductor) divided by J. RWs is contact resistance times W, the terminal voltage divided by J. The theorems take the voltage and current profiles as given.
-/

open Real

namespace ContactResistanceOfAStaggeredTransistor

/-- For the profile vv = lam·[rs·cosh(x/lam) + rm·cosh((d − x)/lam)]/sinh(d/lam), the x-derivative of the given current fraction in the semiconductor equals vv/rcs, the transfer current density divided by J. -/
theorem semiconductor_current_slope_eq_transfer_density (x d lam rs rm St rcs vv : ℝ) (hx : 0 < x) (hd : 0 < d) (hlam : 0 < lam) (hrs : 0 < rs)
    (hrm : 0 < rm) (eSt : St = rs + rm) (ercs : rcs = lam ^ 2 * St)
    (evv : vv = lam * (rs * cosh (x / lam) + rm * cosh ((d - x) / lam)) / sinh (d / lam)) :
    deriv (fun x ↦ (rm + (rs * sinh (x / lam) - rm * sinh ((d - x) / lam)) / sinh (d / lam)) / (rs + rm)) x = vv / rcs := by
  subst evv ercs eSt
  have hder : HasDerivAt (fun x ↦ (rm + (rs * sinh (x / lam) - rm * sinh ((d - x) / lam)) / sinh (d / lam)) / (rs + rm)) _ x :=
    ((((((hasDerivAt_id' _).div_const lam).sinh.const_mul rs).fun_sub ((((hasDerivAt_id' _).const_sub d).div_const lam).sinh.const_mul rm)).div_const (sinh (d / lam))).const_add rm).div_const (rs + rm)
  rw [hder.deriv]
  field_simp
  ring

/-- With the given current fraction js and jm = 1 − js, the x-derivative of the intersheet voltage profile divided by J equals rs·js − rm·jm. -/
theorem intersheet_voltage_slope_eq_difference_of_ohmic_drops (x d lam rs rm St js jm : ℝ) (hx : 0 < x) (hd : 0 < d) (hlam : 0 < lam) (hrs : 0 < rs)
    (hrm : 0 < rm) (eSt : St = rs + rm)
    (ejs : js = (rm + (rs * sinh (x / lam) - rm * sinh ((d - x) / lam)) / sinh (d / lam)) / St)
    (ejm : jm = 1 - js) :
    deriv (fun x ↦ lam * (rs * cosh (x / lam) + rm * cosh ((d - x) / lam)) / sinh (d / lam)) x = rs * js - rm * jm := by
  subst ejm ejs eSt
  have hder : HasDerivAt (fun x ↦ lam * (rs * cosh (x / lam) + rm * cosh ((d - x) / lam)) / sinh (d / lam)) _ x :=
    (((((hasDerivAt_id' _).div_const lam).cosh.const_mul rs).fun_add ((((hasDerivAt_id' _).const_sub d).div_const lam).cosh.const_mul rm)).const_mul lam).div_const (sinh (d / lam))
  rw [hder.deriv]
  field_simp
  ring

/-- The terminal voltage divided by J, written as Pr·d/St + [rm·vv(0) + rs·vv(d)]/St with the end values of the intersheet voltage profile, equals RWs = Pr·d/St + (lam/St)·[(rs² + rm²)·coth(d/lam) + 2·Pr/sinh(d/lam)]. -/
theorem far_end_feed_resistance_closed_form (d lam rs rm Pr St RWs : ℝ) (hd : 0 < d) (hlam : 0 < lam) (hrs : 0 < rs) (hrm : 0 < rm)
    (ePr : Pr = rs * rm) (eSt : St = rs + rm)
    (eRWs : RWs = Pr * d / St + lam / St * ((rs ^ 2 + rm ^ 2) * cosh (d / lam) / sinh (d / lam) + 2 * Pr / sinh (d / lam))) :
    Pr * d / St + (rm * (lam * (rs * cosh (0 / lam) + rm * cosh ((d - 0) / lam)) / sinh (d / lam)) + rs * (lam * (rs * cosh (d / lam) + rm * cosh ((d - d) / lam)) / sinh (d / lam))) / St = RWs := by
  subst eRWs eSt ePr
  simp
  ring

/-- For an electrode without resistance, rm = 0, the closed form for contact resistance times width reduces to lam·rs·coth(d/lam). -/
theorem resistance_with_zero_electrode_resistance (d lam rs : ℝ) (hd : 0 < d) (hlam : 0 < lam) (hrs : 0 < rs) (hne : rs + 0 ≠ 0) :
    rs * 0 * d / (rs + 0) + lam / (rs + 0) * ((rs ^ 2 + 0 ^ 2) * cosh (d / lam) / sinh (d / lam) + 2 * (rs * 0) / sinh (d / lam)) = lam * rs / tanh (d / lam) := by
  simp only [Real.sinh_eq, Real.cosh_eq, Real.tanh_eq_sinh_div_cosh]
  field_simp
  ring

/-- For current fed into the electrode at the channel edge, the intersheet voltage divided by J is taken as lam·St·cosh(x/lam)/sinh(d/lam). Its x-derivative at x = d equals St. -/
theorem channel_edge_feed_voltage_slope_at_edge (d lam rs rm St : ℝ) (hd : 0 < d) (hlam : 0 < lam) (hrs : 0 < rs) (hrm : 0 < rm)
    (eSt : St = rs + rm) :
    deriv (fun x ↦ lam * (rs + rm) * cosh (x / lam) / sinh (d / lam)) d = St := by
  subst eSt
  have hder : HasDerivAt (fun x ↦ lam * (rs + rm) * cosh (x / lam) / sinh (d / lam)) _ d :=
    (((hasDerivAt_id' _).div_const lam).cosh.const_mul (lam * (rs + rm))).div_const (sinh (d / lam))
  rw [hder.deriv]
  field_simp

/-- For current fed into the electrode at the channel edge, the profile lam·St·cosh(x/lam)/sinh(d/lam) at x = d, which is the contact resistance times width for this feed, equals lam·St·coth(d/lam). -/
theorem channel_edge_feed_resistance_closed_form (d lam rs rm St : ℝ) (hd : 0 < d) (hlam : 0 < lam) (hrs : 0 < rs) (hrm : 0 < rm)
    (eSt : St = rs + rm) :
    lam * (rs + rm) * cosh (d / lam) / sinh (d / lam) = lam * St / tanh (d / lam) := by
  subst eSt
  rw [Real.tanh_eq_sinh_div_cosh]
  field_simp

end ContactResistanceOfAStaggeredTransistor
